import Mathlib

/-!
# Steady vacancy currents around an arsenic atom with unscreened Coulomb attraction

A vacancy of charge −1 diffuses around a fixed arsenic atom of charge +1 in dilute solution. Without screening, its potential energy divided by kT is w(r) = −b/r, where r is the distance from the atom and b the distance at which the attraction energy has magnitude kT. Here q is the capture radius (not a charge), d the vacancy diffusivity and cf the bulk vacancy concentration. For a concentration profile c(r), the inward current through the sphere of radius r is taken to be 4πr²d(c′ + c·w′), primes denoting derivatives with respect to r.

Two profiles are given, with values cin and cout at r. The capture profile cin vanishes at r = q and tends to cf far away. The emission profile cout has the equilibrium value cf·exp(b/q) at r = q and vanishes far away. All of r, q, b, d, cf are positive.
-/

open Real

namespace SteadyVacancyCurrentsAroundAnArsenic

/-- In the unscreened Coulomb attraction, the profile cin = cf·(1 − exp(b/r − b/q))/(1 − exp(−b/q)) carries the inward vacancy current 4π·d·cf·b/(1 − exp(−b/q)), independent of the radius r. -/
theorem inward_current_of_capture_profile (r q b d cf cin : ℝ) (hr : 0 < r) (hq : 0 < q) (hb : 0 < b) (hd : 0 < d) (hcf : 0 < cf)
    (hne : 1 - exp ((-b) / q) ≠ 0)
    (ecin : cin = cf * (1 - exp (b / r - b / q)) / (1 - exp ((-b) / q))) :
    4 * π * r ^ 2 * d * (deriv (fun r ↦ cf * (1 - exp (b / r - b / q)) / (1 - exp ((-b) / q))) r + cin * deriv (fun r ↦ (-b) / r) r) = 4 * π * d * cf * b / (1 - exp ((-b) / q)) := by
  subst ecin
  have hder1 : HasDerivAt (fun r ↦ cf * (1 - exp (b / r - b / q)) / (1 - exp ((-b) / q))) _ r :=
    (((((hasDerivAt_const _ b).fun_div (hasDerivAt_id' _) (by positivity)).sub_const (b / q)).exp.const_sub 1).const_mul cf).div_const (1 - exp ((-b) / q))
  have hder2 : HasDerivAt (fun r ↦ (-b) / r) _ r :=
    (hasDerivAt_const _ (-b)).fun_div (hasDerivAt_id' _) (by positivity)
  rw [hder1.deriv, hder2.deriv]
  field_simp
  ring

/-- In the unscreened Coulomb attraction, the profile cout = cf·(exp(b/r) − 1)/(1 − exp(−b/q)) carries the outward vacancy current 4π·d·cf·b/(1 − exp(−b/q)), independent of the radius r. -/
theorem outward_current_of_emission_profile (r q b d cf cout : ℝ) (hr : 0 < r) (hq : 0 < q) (hb : 0 < b) (hd : 0 < d) (hcf : 0 < cf)
    (hne : 1 - exp ((-b) / q) ≠ 0)
    (ecout : cout = cf * (exp (b / r) - 1) / (1 - exp ((-b) / q))) :
    (-4) * π * r ^ 2 * d * (deriv (fun r ↦ cf * (exp (b / r) - 1) / (1 - exp ((-b) / q))) r + cout * deriv (fun r ↦ (-b) / r) r) = 4 * π * d * cf * b / (1 - exp ((-b) / q)) := by
  subst ecout
  have hder1 : HasDerivAt (fun r ↦ cf * (exp (b / r) - 1) / (1 - exp ((-b) / q))) _ r :=
    ((((hasDerivAt_const _ b).fun_div (hasDerivAt_id' _) (by positivity)).exp.sub_const 1).const_mul cf).div_const (1 - exp ((-b) / q))
  have hder2 : HasDerivAt (fun r ↦ (-b) / r) _ r :=
    (hasDerivAt_const _ (-b)).fun_div (hasDerivAt_id' _) (by positivity)
  rw [hder1.deriv, hder2.deriv]
  field_simp
  ring

end SteadyVacancyCurrentsAroundAnArsenic
